import Mathlib

/-!
# Sputtering by a reflected ion: recoil energy and threshold

An ion enters a solid along the surface normal, is turned back by one atom and knocks out a surface atom from below. Both collisions are elastic, with free atoms at rest, and scattering angles are unrestricted. To escape, the surface atom needs a kinetic energy of outward normal motion above the barrier height U.

In a collision, m and M are the masses of ion and atom, v is the ion's speed before it, w the atom's recoil speed and f the angle between the recoil and the ion's initial path.

ar is the atom-to-ion mass ratio, b = ar − 1, and gar the energy fraction transferred head-on. The head-on sequence (full reversal, then a head-on hit) has threshold energy U/(gar(1 − gar)). For √2 < ar < 2 an oblique sequence is best; its largest normal energy is gar(ar²/(4(1 + ar)))² times the ion's initial energy.
-/

open Real

namespace SputteringByAReflectedIonRecoil

/-- If the struck atom recoils with speed w = 2mv cos f/(m + M), its kinetic energy is the ion's initial kinetic energy times 4mM/(m + M)² times cos² f. -/
theorem recoil_energy_from_recoil_speed (m M v f w : ℝ) (hm : 0 < m) (hM : 0 < M) (hv : 0 < v) (hf : 0 < f)
    (ew : w = 2 * m * v * cos f / (m + M)) :
    M * w ^ 2 / 2 = 4 * m * M / (m + M) ^ 2 * (m * v ^ 2 / 2) * (cos f) ^ 2 := by
  subst ew
  field_simp
  ring

/-- The threshold energy of the head-on sequence in units of U, 1/(gar(1 − gar)), equals (1 + ar)⁴/(4ar(ar − 1)²). -/
theorem head_on_threshold_in_terms_of_mass_ratio (b ar gar : ℝ) (hb : 0 < b) (hne : gar * (1 - gar) ≠ 0)
    (hne1 : 4 * ar * (ar - 1) ^ 2 ≠ 0) (ear : ar = 1 + b)
    (egar : gar = 4 * ar / (1 + ar) ^ 2) :
    1 / (gar * (1 - gar)) = (1 + ar) ^ 4 / (4 * ar * (ar - 1) ^ 2) := by
  subst egar ear
  field_simp
  ring

/-- The reciprocal of gar(ar²/(4(1 + ar)))² equals 4(1 + ar)⁴/ar⁵. For √2 < ar < 2 this is the threshold energy of the best oblique sequence in units of U. -/
theorem oblique_threshold_in_terms_of_mass_ratio (b ar gar : ℝ) (hb : 0 < b) (ear : ar = 1 + b) (egar : gar = 4 * ar / (1 + ar) ^ 2) :
    1 / (gar * (ar ^ 2 / (4 * (1 + ar))) ^ 2) = 4 * (1 + ar) ^ 4 / ar ^ 5 := by
  subst egar ear
  field_simp

/-- The threshold energy of the head-on sequence in units of U, minus ar/4, equals (3ar + 1)(2ar² + ar + 1)/(4ar(ar − 1)²). -/
theorem head_on_threshold_minus_quarter_mass_ratio (b ar : ℝ) (hb : 0 < b) (hne : 4 * ar * (ar - 1) ^ 2 ≠ 0) (ear : ar = 1 + b) :
    (1 + ar) ^ 4 / (4 * ar * (ar - 1) ^ 2) - ar / 4 = (3 * ar + 1) * (2 * ar ^ 2 + ar + 1) / (4 * ar * (ar - 1) ^ 2) := by
  subst ear
  grind

end SputteringByAReflectedIonRecoil
